import Mathlib

/-!
# Boundary conditions for a point charge in oxide above silicon

A point charge sits in an oxide above silicon. Each material fills a half-space, and the interface is flat. e1 > 0 is the permittivity of the oxide and e2 > 0 that of the silicon.

The potential in the oxide is taken as that of the charge and an image charge at its mirror point in the silicon, both in a medium of permittivity e1. The image charge is (e1 − e2)/(e1 + e2) times the real one. The potential in the silicon is taken as that of the real charge alone in a medium with the mean permittivity (e1 + e2)/2.

The theorems compare the two sides at a point of the interface. Potentials are in units of q/(4πd) and normal displacements in units of qh/(4πd³), where q is the charge, h its height above the interface and d its distance from the point.
-/

open Real

namespace BoundaryConditionsForAPointCharge

/-- At the interface, the potential of the charge and its image on the oxide side equals the potential on the silicon side, which is that of the charge in a medium with the mean permittivity. -/
theorem potential_continuous_at_interface (e1 e2 : ℝ) (he1 : 0 < e1) (he2 : 0 < e2) :
    (1 + (e1 - e2) / (e1 + e2)) / e1 = 2 / (e1 + e2) := by
  field_simp
  ring

/-- At the interface, the normal component of the electric displacement from the charge and its image on the oxide side equals the normal component on the silicon side. -/
theorem normal_displacement_continuous_at_interface (e1 e2 : ℝ) (he1 : 0 < e1) (he2 : 0 < e2) :
    1 - (e1 - e2) / (e1 + e2) = 2 * e2 / (e1 + e2) := by
  field_simp
  ring

end BoundaryConditionsForAPointCharge
